import Mathlib

/-!
# Logarithmic derivatives of the ordering temperature of a weakly anisotropic Heisenberg monolayer

Spins S on a square lattice have the Hamiltonian H = −J Σ Sᵢ·Sⱼ − (Δ/4) Σ SᵢᶻSⱼᶻ, with each nearest-neighbour bond counted once. For 0 < Δ ≪ J, the random-phase approximation gives an ordering temperature close to T_log, where k_B T_log = (4π/3) S(S+1) J/L and L = ln(32J/Δ). This formula is taken as a premise.

In the theorems, Js is the exchange J per bond, Ds is the anisotropy Δ (the magnon gap is ⟨Sᶻ⟩Δ), dd is the ratio δ = Δ/J, and log is the natural logarithm. At fixed J, T_log is proportional to 1/log(32/dd), which is differentiated with respect to dd. At fixed Δ, it is proportional to Js/log(32·Js/Ds), which is differentiated with respect to Js. Constant prefactors cancel in logarithmic derivatives and are omitted.
-/

open Real

namespace LogarithmicDerivativesOfTheOrderingTemperature

/-- For δ > 0 and L = ln(32/δ) ≠ 0, the logarithmic derivative of 1/L with respect to δ equals 1/L. This is ∂ln T_log/∂ln Δ at fixed J. -/
theorem log_derivative_wrt_anisotropy_eq_inv_log (dd : ℝ) (hdd : 0 < dd) (hne : log (32 / dd) ≠ 0) :
    dd * deriv (fun dd ↦ 1 / log (32 / dd)) dd * log (32 / dd) = 1 / log (32 / dd) := by
  have hder : HasDerivAt (fun dd ↦ 1 / log (32 / dd)) _ dd :=
    (hasDerivAt_const _ 1).fun_div (((hasDerivAt_const _ 32).fun_div (hasDerivAt_id' _) (by positivity)).log (by positivity)) hne
  rw [hder.deriv]
  field_simp
  ring

/-- For J > 0, Δ > 0 and L = ln(32J/Δ) ≠ 0, the logarithmic derivative of J/L with respect to J equals 1 − 1/L. This is ∂ln T_log/∂ln J at fixed Δ. -/
theorem log_derivative_wrt_exchange_eq_one_sub_inv_log (Js Ds : ℝ) (hJs : 0 < Js) (hDs : 0 < Ds) (hne : log (32 * Js / Ds) ≠ 0) :
    Js * deriv (fun Js ↦ Js / log (32 * Js / Ds)) Js * log (32 * Js / Ds) / Js = 1 - 1 / log (32 * Js / Ds) := by
  have hder : HasDerivAt (fun Js ↦ Js / log (32 * Js / Ds)) _ Js :=
    (hasDerivAt_id' _).fun_div ((((hasDerivAt_id' _).const_mul 32).div_const Ds).log (by positivity)) hne
  rw [hder.deriv]
  grind

end LogarithmicDerivativesOfTheOrderingTemperature
